import Mathlib

/-!
# Threshold thickness and density of a hole gas under a polar cap

An undoped polar cap of thickness tt and permittivity ep lies between a field-free layer without free charge below and a metal above. Pc and Ps are the upward zero-field polarisations of cap and layer; their interface carries the bound sheet charge −sg, where sg = Pc−Ps. Holes of charge q and sheet density pp gather there, in equilibrium at zero temperature with zero confinement energy. Their parabolic band has density of states gg per area and energy. The fixed barrier ph is the Fermi energy minus the cap's valence-band edge at the metal. At the interface this difference is U₀ = ph−q·tt·(sg−q·pp)/ep. The upward field in the cap is F = −(sg−q·pp)/ep. Above the threshold thickness t_c = ep·ph/(q·sg), band filling requires pp = −gg·U₀. The large-density-of-states limit means λ/tt → 0, where λ = ep/(q²·gg). All theorem variables are positive.
-/

open Real

namespace ThresholdThicknessAndDensityOfA

/-- With the field F = −(Pc − Ps − q·pp)/ep in the cap, the jump in displacement across the interface, ep·F + Pc − Ps, equals the free sheet charge q·pp. -/
theorem cap_field_satisfies_gauss_law (ep q pp Pc Ps : ℝ) (hep : 0 < ep) (hq : 0 < q) (hpp : 0 < pp) (hPc : 0 < Pc)
    (hPs : 0 < Ps) :
    ep * ((-(Pc - Ps - q * pp)) / ep) + Pc - Ps = q * pp := by
  field_simp
  ring

/-- The derivative of ph·pp + tt·(sg − q·pp)²/(2·ep) with respect to the hole density pp equals U₀, the energy of a hole at the band edge at the interface. -/
theorem interface_hole_energy_as_density_derivative (sg ep ph q tt pp : ℝ) (hsg : 0 < sg) (hep : 0 < ep) (hph : 0 < ph) (hq : 0 < q)
    (htt : 0 < tt) (hpp : 0 < pp) :
    deriv (fun pp ↦ ph * pp + tt * (sg - q * pp) ^ 2 / (2 * ep)) pp = ph - q * tt * (sg - q * pp) / ep := by
  have hder : HasDerivAt (fun pp ↦ ph * pp + tt * (sg - q * pp) ^ 2 / (2 * ep)) _ pp :=
    ((hasDerivAt_id' _).const_mul ph).fun_add ((((((hasDerivAt_id' _).const_mul q).const_sub sg).fun_pow 2).const_mul tt).div_const (2 * ep))
  rw [hder.deriv]
  ring

/-- With no holes at the interface, U₀ equals ph·(1 − tt/t_c). -/
theorem empty_interface_hole_energy_in_terms_of_threshold (sg ep ph q tt : ℝ) (hsg : 0 < sg) (hep : 0 < ep) (hph : 0 < ph) (hq : 0 < q)
    (htt : 0 < tt) :
    ph - q * tt * (sg - q * 0) / ep = ph * (1 - tt / (ep * ph / (q * sg))) := by
  field_simp
  ring

/-- The density pp = (sg/q)·(tt − t_c)/(tt + λ) satisfies the band-filling equation pp = −gg·U₀, with U₀ evaluated at that same density. -/
theorem hole_density_satisfies_band_filling (sg ep ph q tt gg : ℝ) (hsg : 0 < sg) (hep : 0 < ep) (hph : 0 < ph) (hq : 0 < q)
    (htt : 0 < tt) (hgg : 0 < gg) :
    (-gg) * (ph - q * tt * (sg - q * (sg / q * (tt - ep * ph / (q * sg)) / (tt + ep / (q ^ 2 * gg)))) / ep) = sg / q * (tt - ep * ph / (q * sg)) / (tt + ep / (q ^ 2 * gg)) := by
  field_simp
  ring

/-- The hole density of the large-density-of-states limit, sg/q − ep·ph/(q²·tt), equals (sg/q)·(1 − t_c/tt). -/
theorem limiting_density_in_terms_of_threshold (sg ep ph q tt : ℝ) (hsg : 0 < sg) (hep : 0 < ep) (hph : 0 < ph) (hq : 0 < q)
    (htt : 0 < tt) :
    sg / q - ep * ph / (q ^ 2 * tt) = sg / q * (1 - ep * ph / (q * sg) / tt) := by
  field_simp

/-- At thickness 2·t_c, the hole density of the large-density-of-states limit equals sg/(2·q), so the holes compensate half of the bound charge. -/
theorem limiting_density_at_twice_threshold (sg ep ph q : ℝ) (hsg : 0 < sg) (hep : 0 < ep) (hph : 0 < ph) (hq : 0 < q) :
    sg / q - ep * ph / (q ^ 2 * (2 * ep * ph / (q * sg))) = sg / (2 * q) := by
  field_simp
  ring

/-- At the hole density sg/q − ep·ph/(q²·tt), the field in the cap equals −ph/(q·tt), independent of sg. -/
theorem cap_field_at_limiting_density (sg ep ph q tt : ℝ) (hsg : 0 < sg) (hep : 0 < ep) (hph : 0 < ph) (hq : 0 < q)
    (htt : 0 < tt) :
    (-(sg - q * (sg / q - ep * ph / (q ^ 2 * tt)))) / ep = (-ph) / (q * tt) := by
  field_simp
  ring

end ThresholdThicknessAndDensityOfA
